import Mathlib

/-!
# Pairing of interstitial iron with aluminium acceptors in silicon

In aluminium-doped silicon at equilibrium at temperature T, an interstitial iron ion sits either on a pair site beside an aluminium acceptor or on a free site, which is any other interstitial site. A pair site lies lower in energy than a free site by E_b > 0, and the ion's internal partition function is the same on both. Acceptors share no pair sites, each binds at most one iron ion, and a free site holds at most one.

M is the number of interstitial sites per acceptor, pair sites included, and z is the number of pair sites per acceptor. s is exp(−E_b/kT), with k Boltzmann's constant, and t is the fraction of acceptors that are paired. For a single iron ion, the paired fraction is φ = 1/(1 + (M/z − 1)s). Counting all M sites as free, instead of M − z, gives f = 1/(1 + (M/z)s).
-/

open Real

namespace PairingOfInterstitialIronWithAluminium

/-- The relative difference (φ − f)/f between the two paired fractions equals s·φ. -/
theorem relative_difference_of_paired_fractions (M z s : ℝ) (hM : 0 < M) (hz : 0 < z) (hs : 0 < s) (hne : 1 + (M / z - 1) * s ≠ 0) :
    (1 + M / z * s) / (1 + (M / z - 1) * s) - 1 = s / (1 + (M / z - 1) * s) := by
  grind

/-- If the ratio of occupied to empty free sites is s·t/(z(1 − t)), then the fraction of acceptors that are unpaired, divided by the fraction of free sites that are empty, equals 1 − t(1 − s/z). -/
theorem unpaired_acceptor_fraction_over_empty_free_site_fraction (z t s : ℝ) (hz : 0 < z) (ht : 0 < t) (hs : 0 < s) (hne : z * (1 - t) ≠ 0) :
    (1 - t) * (1 + s * t / (z * (1 - t))) = 1 - t * (1 - s / z) := by
  grind

end PairingOfInterstitialIronWithAluminium
